import Mathlib

/-!
# Arc Energy after Supply Shutdown with a Reverse Voltage

An arc burns on the cathode target of a magnetron discharge. At time t = 0 the supply is removed, and the current i0 flows on through a series loop of a constant inductance L, the arc with constant voltage drop va, and a source with constant opposing voltage vr. The loop has no capacitance and, except where r appears, no resistance. The current ends at time tf, when it reaches zero, and does not reverse.

The energy delivered to the arc from t = 0 onwards is ea if vr acts from the start, and ed if vr is inserted only after a delay td, with the arc as the only voltage drop until then. The current at the end of the delay is i1. The fraction of the initially stored magnetic energy that goes to the arc without delay is f. With a constant series resistance r, the current at time t is ir.
-/

open Real

namespace ArcEnergyAfterSupplyShutdownWith

/-- The linearly falling current i0 − (va + vr) t/L satisfies Kirchhoff's voltage law for the loop without resistance. -/
theorem linear_current_satisfies_loop_equation (t L i0 va vr : ℝ) (ht : 0 < t) (hL : 0 < L) (hi0 : 0 < i0) (hva : 0 < va) (hvr : 0 < vr) :
    L * deriv (fun t ↦ i0 - (va + vr) * t / L) t + va + vr = 0 := by
  have hder : HasDerivAt (fun t ↦ i0 - (va + vr) * t / L) _ t :=
    (((hasDerivAt_id' _).const_mul (va + vr)).div_const L).const_sub i0
  rw [hder.deriv]
  field_simp
  ring

/-- The linearly falling current is zero at the time tf = L i0/(va + vr). -/
theorem current_zero_at_final_time (L i0 va vr tf : ℝ) (hL : 0 < L) (hi0 : 0 < i0) (hva : 0 < va) (hvr : 0 < vr)
    (etf : tf = L * i0 / (va + vr)) :
    i0 - (va + vr) * tf / L = 0 := by
  subst etf
  field_simp
  ring

/-- The derivative of the arc energy L i0² va/(2 (va + vr)) with respect to the reverse voltage vr is −L i0² va/(2 (va + vr)²). -/
theorem deriv_arc_energy_reverse_voltage (L i0 va vr : ℝ) (hL : 0 < L) (hi0 : 0 < i0) (hva : 0 < va) (hvr : 0 < vr) :
    deriv (fun vr ↦ L * i0 ^ 2 * va / (2 * (va + vr))) vr = (-L) * i0 ^ 2 * va / (2 * (va + vr) ^ 2) := by
  have hder : HasDerivAt (fun vr ↦ L * i0 ^ 2 * va / (2 * (va + vr))) _ vr :=
    (hasDerivAt_const _ (L * i0 ^ 2 * va)).fun_div (((hasDerivAt_id' _).const_add va).const_mul 2) (by positivity)
  rw [hder.deriv]
  field_simp
  ring

/-- With a reverse voltage of va (1 − f)/f, the arc's share of the total opposing voltage is f. -/
theorem reverse_voltage_for_prescribed_fraction (va f : ℝ) (hva : 0 < va) (hf : 0 < f) (hne : va + va * (1 - f) / f ≠ 0) :
    va / (va + va * (1 - f) / f) = f := by
  field_simp
  ring

/-- The derivative of the arc energy L i0² va/(2 (va + vr)) with respect to the arc voltage va is L i0² vr/(2 (va + vr)²). -/
theorem deriv_arc_energy_arc_voltage (L i0 va vr : ℝ) (hL : 0 < L) (hi0 : 0 < i0) (hva : 0 < va) (hvr : 0 < vr) :
    deriv (fun va ↦ L * i0 ^ 2 * va / (2 * (va + vr))) va = L * i0 ^ 2 * vr / (2 * (va + vr) ^ 2) := by
  have hder : HasDerivAt (fun va ↦ L * i0 ^ 2 * va / (2 * (va + vr))) _ va :=
    ((hasDerivAt_id' _).const_mul (L * i0 ^ 2)).fun_div (((hasDerivAt_id' _).add_const vr).const_mul 2) (by positivity)
  rw [hder.deriv]
  field_simp
  ring

/-- The arc energy with delay minus the arc energy without delay is the fraction vr/(va + vr) of the decrease in magnetic energy during the delay, L (i0² − i1²)/2. -/
theorem arc_energy_difference_due_to_delay (L i0 va vr td ea i1 ed : ℝ) (hL : 0 < L) (hi0 : 0 < i0) (hva : 0 < va) (hvr : 0 < vr)
    (htd : 0 < td) (eea : ea = L * i0 ^ 2 * va / (2 * (va + vr)))
    (ei1 : i1 = i0 - va * td / L)
    (eed : ed = L * i0 ^ 2 / 2 - L * i1 ^ 2 * vr / (2 * (va + vr))) :
    ed - ea = L * (i0 ^ 2 - i1 ^ 2) * vr / (2 * (va + vr)) := by
  subst eed ei1 eea
  field_simp
  ring

/-- The current (i0 + (va + vr)/r) exp(−r t/L) − (va + vr)/r satisfies Kirchhoff's voltage law for the loop with resistance r. -/
theorem exponential_current_satisfies_resistive_loop_equation (t L i0 va vr r ir : ℝ) (ht : 0 < t) (hL : 0 < L) (hi0 : 0 < i0) (hva : 0 < va)
    (hvr : 0 < vr) (hr : 0 < r)
    (eir : ir = (i0 + (va + vr) / r) * exp ((-r) * t / L) - (va + vr) / r) :
    L * deriv (fun t ↦ (i0 + (va + vr) / r) * exp ((-r) * t / L) - (va + vr) / r) t + r * ir + va + vr = 0 := by
  subst eir
  have hder : HasDerivAt (fun t ↦ (i0 + (va + vr) / r) * exp ((-r) * t / L) - (va + vr) / r) _ t :=
    ((((hasDerivAt_id' _).const_mul (-r)).div_const L).exp.const_mul (i0 + (va + vr) / r)).sub_const ((va + vr) / r)
  rw [hder.deriv]
  field_simp
  ring

end ArcEnergyAfterSupplyShutdownWith
